import Mathlib

/-!
# Odd oxygen in sunlit air: balances and ratios

A parcel of air has fixed densities of O₂ and of collision partners M, and no transport. Four reactions act: O₂ + light → 2 O, with P events per volume and time; O + O₂ + M → O₃ + M, with rate b·o; O₃ + light → O₂ + O, with rate j·z; and O + O₃ → 2 O₂, with rate k·o·z. Here o and z are the number densities of O and O₃, b is the rate coefficient of ozone formation times the densities of O₂ and M, j is the photolysis constant of O₃, and k is the rate coefficient of O + O₃. The net rates of change of o and z are f1 and f2.

The density zs = √(P·b/(j·k)) is the steady ozone density when ozone formation and ozone photolysis are taken to balance exactly. Further, dl = k·zs/b and rr = j/b.
-/

open Real

namespace OddOxygenInSunlitAirBalances

/-- The net rates of O and O₃ add up to 2P − 2k·o·z. The terms for ozone formation and ozone photolysis cancel. -/
theorem odd_oxygen_net_rate (P k b j o z f1 f2 : ℝ) (hP : 0 < P) (hk : 0 < k) (hb : 0 < b) (hj : 0 < j) (ho : 0 < o)
    (hz : 0 < z) (ef1 : f1 = 2 * P - b * o + j * z - k * o * z)
    (ef2 : f2 = b * o - j * z - k * o * z) :
    f1 + f2 = 2 * P - 2 * k * o * z := by
  subst ef2 ef1
  ring

/-- At the ozone density zs, the rate of O + O₃ divided by the rate of ozone formation equals the rate of O₂ photolysis divided by the rate of O₃ photolysis. -/
theorem atom_loss_ratio_eq_photolysis_ratio (P k b j zs dl : ℝ) (hP : 0 < P) (hk : 0 < k) (hb : 0 < b) (hj : 0 < j)
    (ezs : zs = √(P * b / (j * k))) (edl : dl = k * zs / b) :
    dl = P / (j * zs) := by
  subst edl ezs
  grind

/-- With ozone formation and ozone photolysis as the only reactions, the rate of change of the mismatch o − rr·z is −(b + j) times the mismatch itself. -/
theorem mismatch_rate_proportional_to_mismatch (b j o z rr : ℝ) (hb : 0 < b) (hj : 0 < j) (ho : 0 < o) (hz : 0 < z) (err : rr = j / b) :
    (-b) * o + j * z - rr * (b * o - j * z) = (-(b + j)) * (o - rr * z) := by
  subst err
  field_simp
  ring

end OddOxygenInSunlitAirBalances
